import Mathlib

/-!
# Isotropic etching: slowness under a rate change and a gradient identity for a graded dopant

An isotropic etch with a time-independent local rate reaches a point at the least value of ∫ ds/rate over paths from the initial front.

In the first theorem, v is the original local rate and v + ep·r the changed one, where ep is the perturbation parameter and r the local value of the perturbation profile.

The second theorem concerns a two-dimensional model of a doped semiconductor etched under a mask. Here x is the distance from the mask edge along the mask and z is the depth. The assumed rate is R₀(1 + kz), with R₀ the surface rate and k the dopant gradient divided by a reference concentration. The auxiliary quantity w = (k²x² + (1 + kz)² + 1)/(2(1 + kz)) defines, through cosh(R₀kS) = w, a function S that bounds the travel time from the mask edge from below.
-/

open Real

namespace IsotropicEtchingSlownessUnderARate

/-- For positive v, ep and r, the reciprocal of the changed etch rate v + ep·r equals 1/v, plus the first-order term −ep·r/v², plus the exact remainder ep²r²/(v²(v + ep·r)). -/
theorem reciprocal_rate_expansion_with_exact_remainder (ep r v : ℝ) (hep : 0 < ep) (hr : 0 < r) (hv : 0 < v) :
    1 / (v + ep * r) = 1 / v - ep * r / v ^ 2 + ep ^ 2 * r ^ 2 / (v ^ 2 * (v + ep * r)) := by
  field_simp
  ring

/-- For positive x, z and k, the auxiliary function w = (k²x² + (1 + kz)² + 1)/(2(1 + kz)) satisfies (∂w/∂x)² + (∂w/∂z)² = k²(w² − 1)/(1 + kz)². -/
theorem squared_gradient_of_auxiliary_function_w (x z k w : ℝ) (hx : 0 < x) (hz : 0 < z) (hk : 0 < k)
    (ew : w = (k ^ 2 * x ^ 2 + (1 + k * z) ^ 2 + 1) / (2 * (1 + k * z))) :
    (deriv (fun x ↦ (k ^ 2 * x ^ 2 + (1 + k * z) ^ 2 + 1) / (2 * (1 + k * z))) x) ^ 2 + (deriv (fun z ↦ (k ^ 2 * x ^ 2 + (1 + k * z) ^ 2 + 1) / (2 * (1 + k * z))) z) ^ 2 = k ^ 2 * (w ^ 2 - 1) / (1 + k * z) ^ 2 := by
  subst ew
  have hder1 : HasDerivAt (fun x ↦ (k ^ 2 * x ^ 2 + (1 + k * z) ^ 2 + 1) / (2 * (1 + k * z))) _ x :=
    (((((hasDerivAt_id' _).fun_pow 2).const_mul (k ^ 2)).add_const ((1 + k * z) ^ 2)).add_const 1).div_const (2 * (1 + k * z))
  have hder2 : HasDerivAt (fun z ↦ (k ^ 2 * x ^ 2 + (1 + k * z) ^ 2 + 1) / (2 * (1 + k * z))) _ z :=
    ((((((hasDerivAt_id' _).const_mul k).const_add 1).fun_pow 2).const_add (k ^ 2 * x ^ 2)).add_const 1).fun_div ((((hasDerivAt_id' _).const_mul k).const_add 1).const_mul 2) (by positivity)
  rw [hder1.deriv, hder2.deriv]
  field_simp
  ring

end IsotropicEtchingSlownessUnderARate
